import Mathlib

/-!
# Gaussian model: marginal dimension of φ^(2p) and sensitivity of the inferred lattice field

At the Gaussian fixed point in d dimensions, rescaling lengths by b at unit gradient coefficient multiplies the coefficient of a gradient-free term φ^(2p) by b^y, with y = d − p(d − 2). The variable np is p, half the number of fields in that term.

The lattice version is a quadratic model of real spins s on a simple cubic lattice, with dimensionless nearest-neighbour coupling 0 < K < 1/6 and dimensionless field h_s. The variable v is ρ = 1/K − 6, the positive distance from the critical point. The field inferred from a mean spin ⟨s⟩ is h_s = Kρ⟨s⟩ = ⟨s⟩ρ/(6 + ρ), so v/(6 + v) is h_s/⟨s⟩. The expressions for y and h_s are taken as premises; log is the natural logarithm, and the derivative is with respect to v.
-/

open Real

namespace GaussianModelMarginalDimensionOfP

/-- For p > 0 and p ≠ 1, the scaling exponent y = d − p(d − 2) of the term φ^(2p) vanishes in dimension d = 2p/(p − 1). -/
theorem scaling_exponent_vanishes_at_critical_dimension (np : ℝ) (hnp : 0 < np) (hne : np - 1 ≠ 0) :
    2 * np / (np - 1) - np * (2 * np / (np - 1) - 2) = 0 := by
  field_simp
  ring

/-- For ρ > 0, ρ times the derivative of ln(h_s/⟨s⟩) = ln[ρ/(6 + ρ)] with respect to ρ equals 6/(6 + ρ). -/
theorem logarithmic_sensitivity_of_inferred_field_to_rho (v : ℝ) (hv : 0 < v) :
    v * deriv (fun v ↦ log (v / (6 + v))) v = 6 / (6 + v) := by
  have hder : HasDerivAt (fun v ↦ log (v / (6 + v))) _ v :=
    ((hasDerivAt_id' _).fun_div ((hasDerivAt_id' _).const_add 6) (by positivity)).log (by positivity)
  rw [hder.deriv]
  field_simp
  ring

end GaussianModelMarginalDimensionOfP
